import Mathlib

/-!
# Dendrite arm coarsening and the diffusivity inferred from it

Two neighbouring cylindrical dendrite arms of radii ra and rb are in local equilibrium with a binary alloy melt. The liquidus slope is −b, g is the Gibbs–Thomson coefficient, and w is the liquid composition at the arm of radius ra. Temperatures are measured from the pure solvent's melting point at a flat interface.

In the coarsening model, the cube of the final secondary arm spacing is proportional to the rate constant times the local solidification time. In x³/y, which is the rate constant up to a constant factor, x is this spacing and y this time.

In (y − x)/log(y/x), x is the initial and y the final liquid composition during coarsening. The solute diffusivity in the liquid is proportional to this expression when the rate constant, g, b and the partition coefficient are fixed.
-/

open Real

namespace DendriteArmCoarseningAndTheDiffusivity

/-- The two arms have the same equilibrium temperature if the liquid composition at the arm of radius rb exceeds that at the arm of radius ra by g/b · (1/ra − 1/rb). -/
theorem arm_temperatures_eq_of_composition_difference (ra rb g b w : ℝ) (hra : 0 < ra) (hrb : 0 < rb) (hg : 0 < g) (hb : 0 < b) (hw : 0 < w) :
    (-b) * (w + g / b * (1 / ra - 1 / rb)) - g / rb = (-b) * w - g / ra := by
  field_simp
  ring

/-- The logarithmic derivative of the coarsening rate constant with respect to the arm spacing, at fixed solidification time, is 3. -/
theorem rate_constant_sensitivity_to_arm_spacing (x y : ℝ) (hx : 0 < x) (hy : 0 < y) :
    x * deriv (fun x ↦ log (x ^ 3 / y)) x = 3 := by
  have hder : HasDerivAt (fun x ↦ log (x ^ 3 / y)) _ x :=
    (((hasDerivAt_id' _).fun_pow 3).div_const y).log (by positivity)
  rw [hder.deriv]
  field_simp
  ring

/-- The logarithmic derivative of the coarsening rate constant with respect to the local solidification time, at fixed arm spacing, is −1. -/
theorem rate_constant_sensitivity_to_solidification_time (x y : ℝ) (hx : 0 < x) (hy : 0 < y) :
    y * deriv (fun y ↦ log (x ^ 3 / y)) y = -1 := by
  have hder : HasDerivAt (fun y ↦ log (x ^ 3 / y)) _ y :=
    ((hasDerivAt_const _ (x ^ 3)).fun_div (hasDerivAt_id' _) (by positivity)).log (by positivity)
  rw [hder.deriv]
  field_simp
  ring

/-- The logarithmic derivative of the diffusivity's composition factor with respect to the initial composition x, at fixed final composition y, is 1/log(y/x) − x/(y − x). -/
theorem diffusivity_sensitivity_to_initial_composition (x y : ℝ) (hx : 0 < x) (hy : 0 < y) (hne : log (y / x) ≠ 0) (hne1 : y - x ≠ 0) :
    x * deriv (fun x ↦ log ((y - x) / log (y / x))) x = 1 / log (y / x) - x / (y - x) := by
  have hder : HasDerivAt (fun x ↦ log ((y - x) / log (y / x))) _ x :=
    (((hasDerivAt_id' _).const_sub y).fun_div (((hasDerivAt_const _ y).fun_div (hasDerivAt_id' _) (by positivity)).log (by positivity)) hne).log (by positivity)
  rw [hder.deriv]
  field_simp
  ring

end DendriteArmCoarseningAndTheDiffusivity
